import Mathlib

/-!
# Kernel identities for the Kramers-Kronig relation and the group index in a lossless window

A linear, causal, passive, nonmagnetic material has relative permittivity ε = ε′ + iε″ and a frequency window where ε″ = 0 and ε > 0. In the theorems, v is the real working angular frequency and W is the angular frequency over which the absorption is integrated. Since ε″ is odd, the Kramers-Kronig integral folds onto positive W. For v in the window this gives ε(v) − 1 = ∫₀^∞ w(W)/(W² − v²) dW, with weight w(W) = (2/π)Wε″(W) ≥ 0. The refractive index n = √ε and the group index n_g satisfy n·n_g = n² + A = 1 + B, where A and B are the integrals of w against the kernels v²/(W² − v²)² and W²/(W² − v²)², respectively. The theorems prove two algebraic identities between kernels that enter this derivation.
-/

open Real

namespace KernelIdentitiesForTheKramersKronig

/-- For distinct positive frequencies v and W, the kernel 1/(W − v) and its counterpart 1/(W + v) folded over from negative frequencies add up to 2W/(W² − v²). -/
theorem folded_kramers_kronig_kernel (v W : ℝ) (hv : 0 < v) (hW : 0 < W) (hne : W - v ≠ 0) (hne1 : W ^ 2 - v ^ 2 ≠ 0) :
    1 / (W - v) + 1 / (W + v) = 2 * W / (W ^ 2 - v ^ 2) := by
  field_simp
  ring

/-- For distinct positive frequencies v and W, the kernel W²/(W² − v²)² of B minus the kernel v²/(W² − v²)² of A equals 1/(W² − v²), the kernel of ε − 1. -/
theorem group_index_kernels_differ_by_permittivity_kernel (v W : ℝ) (hv : 0 < v) (hW : 0 < W) (hne : (W ^ 2 - v ^ 2) ^ 2 ≠ 0)
    (hne1 : W ^ 2 - v ^ 2 ≠ 0) :
    W ^ 2 / (W ^ 2 - v ^ 2) ^ 2 - v ^ 2 / (W ^ 2 - v ^ 2) ^ 2 = 1 / (W ^ 2 - v ^ 2) := by
  field_simp

end KernelIdentitiesForTheKramersKronig
